import Mathlib

/-!
# Normal coordinates at the unstable equilibrium of a polar molecule in a static field

A rigid polar diatomic molecule with rotational constant B (an energy) and dipole moment μ lies in a static field F, and w0 = μF/B > 0. Angular momenta are in units of ħ. The molecule at rest with its dipole against the field is an unstable equilibrium. X1 and Y1 are small angular displacements from this orientation in two perpendicular directions, and PX and PY are their conjugate momenta. With kap = √(w0/2), the normal form near this point uses the new coordinates

xn = (PX + kap·X1)/√(2·kap), yn1 = (PY + kap·Y1)/√(2·kap)

and the new momenta

pxn = (PX − kap·X1)/√(2·kap), pyn = (PY − kap·Y1)/√(2·kap).

In the Poisson bracket, xn and pxn are written out as functions of X1 and PX, and each derivative is taken with the other variable fixed.
-/

open Real

namespace NormalCoordinatesAtTheUnstableEquilibrium

/-- For w0 > 0, the new coordinate xn and the new momentum pxn have Poisson bracket one with respect to X1 and PX: (∂xn/∂X1)(∂pxn/∂PX) − (∂xn/∂PX)(∂pxn/∂X1) = 1. -/
theorem normal_coordinate_and_momentum_poisson_bracket_eq_one (w0 X1 PX : ℝ) (hw0 : 0 < w0) :
    deriv (fun X1 ↦ (PX + √(w0 / 2) * X1) / √(2 * √(w0 / 2))) X1 * deriv (fun PX ↦ (PX - √(w0 / 2) * X1) / √(2 * √(w0 / 2))) PX - deriv (fun PX ↦ (PX + √(w0 / 2) * X1) / √(2 * √(w0 / 2))) PX * deriv (fun X1 ↦ (PX - √(w0 / 2) * X1) / √(2 * √(w0 / 2))) X1 = 1 := by
  have hder1 : HasDerivAt (fun X1 ↦ (PX + √(w0 / 2) * X1) / √(2 * √(w0 / 2))) _ X1 :=
    (((hasDerivAt_id' _).const_mul (√(w0 / 2))).const_add PX).div_const (√(2 * √(w0 / 2)))
  have hder2 : HasDerivAt (fun PX ↦ (PX - √(w0 / 2) * X1) / √(2 * √(w0 / 2))) _ PX :=
    ((hasDerivAt_id' _).sub_const (√(w0 / 2) * X1)).div_const (√(2 * √(w0 / 2)))
  have hder3 : HasDerivAt (fun PX ↦ (PX + √(w0 / 2) * X1) / √(2 * √(w0 / 2))) _ PX :=
    ((hasDerivAt_id' _).add_const (√(w0 / 2) * X1)).div_const (√(2 * √(w0 / 2)))
  have hder4 : HasDerivAt (fun X1 ↦ (PX - √(w0 / 2) * X1) / √(2 * √(w0 / 2))) _ X1 :=
    (((hasDerivAt_id' _).const_mul (√(w0 / 2))).const_sub PX).div_const (√(2 * √(w0 / 2)))
  rw [hder1.deriv, hder2.deriv, hder3.deriv, hder4.deriv]
  field_simp
  rw [Real.sq_sqrt (by positivity)]
  ring

/-- For w0 > 0, the angular momentum about the field axis, X1·PY − Y1·PX, equals xn·pyn − yn1·pxn in the new coordinates and momenta. -/
theorem angular_momentum_same_form_in_normal_coordinates (w0 X1 Y1 PX PY kap pxn pyn xn yn1 : ℝ) (hw0 : 0 < w0) (ekap : kap = √(w0 / 2))
    (epxn : pxn = (PX - kap * X1) / √(2 * kap)) (epyn : pyn = (PY - kap * Y1) / √(2 * kap))
    (exn : xn = (PX + kap * X1) / √(2 * kap)) (eyn1 : yn1 = (PY + kap * Y1) / √(2 * kap)) :
    xn * pyn - yn1 * pxn = X1 * PY - Y1 * PX := by
  subst eyn1 exn epyn epxn ekap
  field_simp
  rw [Real.sq_sqrt (by positivity)]
  ring

end NormalCoordinatesAtTheUnstableEquilibrium
